import Mathlib

/-!
# Radius of a GaAs wire tip under a gallium droplet

A gallium droplet, a spherical cap with constant contact angle, covers the flat circular tip of a growing GaAs wire. Per unit time and tip area, A3 gallium atoms enter through the free droplet surface and A5 arsenic atoms are built into the crystal, each taking one gallium atom along. Q is the net number of gallium atoms arriving by diffusion per unit time and length of the tip's perimeter. A3, A5 and Q depend on neither radius nor time.

V0 is the droplet volume per gallium atom, and G is the shape factor in the droplet volume π·G·x³/3, where x is the tip radius. The gallium balance gives x the growth rate V0/G·(2·Q/x + A3 − A5). For the case A3 = A5, r is the tip radius at time zero and rad the tip radius at time p.
-/

open Real

namespace RadiusOfAGaasWireTip

/-- At the stationary radius 2·Q/(A5 − A3), the derivative of the growth rate with respect to the tip radius is −V0·(A5 − A3)²/(2·Q·G). -/
theorem deriv_growth_rate_at_stationary_radius (A3 A5 Q G V0 : ℝ) (hA3 : 0 < A3) (hA5 : 0 < A5) (hQ : 0 < Q) (hG : 0 < G) (hV0 : 0 < V0)
    (hne : 2 * Q / (A5 - A3) ≠ 0) (hne1 : A5 - A3 ≠ 0) :
    deriv (fun x ↦ V0 / G * (2 * Q / x + A3 - A5)) (2 * Q / (A5 - A3)) = (-V0) * (A5 - A3) ^ 2 / (2 * Q * G) := by
  have hder : HasDerivAt (fun x ↦ V0 / G * (2 * Q / x + A3 - A5)) _ (2 * Q / (A5 - A3)) :=
    ((((hasDerivAt_const _ (2 * Q)).fun_div (hasDerivAt_id' _) (by positivity)).add_const A3).sub_const A5).const_mul (V0 / G)
  rw [hder.deriv]
  field_simp
  ring

/-- The tip radius √(r² + 4·V0·Q·p/G), which belongs to equal direct gallium supply and consumption, has the time derivative 2·V0·Q/(G·rad) at time p. -/
theorem deriv_radius_of_equal_supply_and_consumption (r p Q G V0 rad : ℝ) (hr : 0 < r) (hp : 0 < p) (hQ : 0 < Q) (hG : 0 < G) (hV0 : 0 < V0)
    (erad : rad = √(r ^ 2 + 4 * V0 * Q * p / G)) :
    deriv (fun p ↦ √(r ^ 2 + 4 * V0 * Q * p / G)) p = 2 * V0 * Q / (G * rad) := by
  subst erad
  have hder : HasDerivAt (fun p ↦ √(r ^ 2 + 4 * V0 * Q * p / G)) _ p :=
    ((((hasDerivAt_id' _).const_mul (4 * V0 * Q)).div_const G).const_add (r ^ 2)).sqrt (by positivity)
  rw [hder.deriv]
  ring

end RadiusOfAGaasWireTip
